import Mathlib

/-!
# Sensitivities of the elastic modulus inferred from pull-off and rolling of adhesive spheres

Smooth elastic spheres of radius Rs adhere to a flat surface under a liquid. Ps is the largest tensile force in a straight pull-off, and Ts is the wall shear stress of the undisturbed flow at which the spheres start to roll. The contact radius a under a tensile load P follows the Johnson–Kendall–Roberts relation. Rolling is taken to start when the moment of the creeping flow about the contact, Bs·Ts·Rs³, equals the largest value of P·a over tensile loads, gs·Ps·(Rs·Ps/K)^(1/3). Here Bs and gs are positive dimensionless constants, and K = (4/3)E* is the elastic modulus of the contact, with E* the reduced Young's modulus of sphere and surface. Solving for the modulus gives K = (gs/Bs)³·Ps⁴/(Ts³·Rs⁸), the expression inside the logarithm in the theorems.
-/

open Real

namespace SensitivitiesOfTheElasticModulusInferred

/-- The logarithmic derivative ∂ln K/∂ln Ps of the inferred elastic modulus with respect to the pull-off force is 4, with the critical wall shear stress and the radius held fixed. -/
theorem log_sensitivity_of_elastic_modulus_to_pull_off_force (Rs Ps Ts gs Bs : ℝ) (hRs : 0 < Rs) (hPs : 0 < Ps) (hTs : 0 < Ts) (hgs : 0 < gs)
    (hBs : 0 < Bs) :
    Ps * deriv (fun Ps ↦ log ((gs / Bs) ^ 3 * Ps ^ 4 / (Ts ^ 3 * Rs ^ 8))) Ps = 4 := by
  have hder : HasDerivAt (fun Ps ↦ log ((gs / Bs) ^ 3 * Ps ^ 4 / (Ts ^ 3 * Rs ^ 8))) _ Ps :=
    ((((hasDerivAt_id' _).fun_pow 4).const_mul ((gs / Bs) ^ 3)).div_const (Ts ^ 3 * Rs ^ 8)).log (by positivity)
  rw [hder.deriv]
  field_simp
  ring

/-- The logarithmic derivative ∂ln K/∂ln Ts of the inferred elastic modulus with respect to the critical wall shear stress is −3, with the pull-off force and the radius held fixed. -/
theorem log_sensitivity_of_elastic_modulus_to_critical_shear_stress (Rs Ps Ts gs Bs : ℝ) (hRs : 0 < Rs) (hPs : 0 < Ps) (hTs : 0 < Ts) (hgs : 0 < gs)
    (hBs : 0 < Bs) :
    Ts * deriv (fun Ts ↦ log ((gs / Bs) ^ 3 * Ps ^ 4 / (Ts ^ 3 * Rs ^ 8))) Ts = -3 := by
  have hder : HasDerivAt (fun Ts ↦ log ((gs / Bs) ^ 3 * Ps ^ 4 / (Ts ^ 3 * Rs ^ 8))) _ Ts :=
    ((hasDerivAt_const _ ((gs / Bs) ^ 3 * Ps ^ 4)).fun_div (((hasDerivAt_id' _).fun_pow 3).mul_const (Rs ^ 8)) (by positivity)).log (by positivity)
  rw [hder.deriv]
  field_simp
  ring

/-- The logarithmic derivative ∂ln K/∂ln Rs of the inferred elastic modulus with respect to the sphere radius is −8, with the pull-off force and the critical wall shear stress held fixed. -/
theorem log_sensitivity_of_elastic_modulus_to_radius (Rs Ps Ts gs Bs : ℝ) (hRs : 0 < Rs) (hPs : 0 < Ps) (hTs : 0 < Ts) (hgs : 0 < gs)
    (hBs : 0 < Bs) :
    Rs * deriv (fun Rs ↦ log ((gs / Bs) ^ 3 * Ps ^ 4 / (Ts ^ 3 * Rs ^ 8))) Rs = -8 := by
  have hder : HasDerivAt (fun Rs ↦ log ((gs / Bs) ^ 3 * Ps ^ 4 / (Ts ^ 3 * Rs ^ 8))) _ Rs :=
    ((hasDerivAt_const _ ((gs / Bs) ^ 3 * Ps ^ 4)).fun_div (((hasDerivAt_id' _).fun_pow 8).const_mul (Ts ^ 3)) (by positivity)).log (by positivity)
  rw [hder.deriv]
  field_simp
  ring

end SensitivitiesOfTheElasticModulusInferred
